import Mathlib

/-!
# Equivalent thickness of elemental As or Sb from a converted native oxide

An oxide on a III‑V semiconductor (III a group‑13 element, V = As or Sb) reacts by V₂O₃ + 2 III‑V → III₂O₃ + 4 V. Layers are flat and dense, their area is fixed, and no atoms leave. Vv is the molar volume of elemental V per mole of atoms; Vo, Vi and Vs are those of V₂O₃, III₂O₃ and III‑V per mole of formula units. th is the initial oxide thickness, and d is the volume of elemental V per area.

Complete reaction of pure V₂O₃ consumes a semiconductor thickness 2·th·Vs/Vo and gives d = 4·th·Vv/Vo. A thinner semiconductor, of thickness L, runs out first and gives d = 2·L·Vv/Vs.

For an oxide mixing V₂O₃ (mole fraction x) with III₂O₃, th is the total thickness. With additive molar volumes and all V₂O₃ reacting, d = 4·x·th·Vv/(x·Vo + (1 − x)·Vi).
-/

open Real

namespace EquivalentThicknessOfElementalAsOr

/-- At the semiconductor thickness L = 2·th·Vs/Vo, just enough to use up the oxide, the semiconductor-limited equivalent thickness 2·L·Vv/Vs equals the complete-conversion value 4·th·Vv/Vo. -/
theorem semiconductor_limited_thickness_eq_complete_conversion_at_threshold (th Vv Vo Vs : ℝ) (hth : 0 < th) (hVv : 0 < Vv) (hVo : 0 < Vo) (hVs : 0 < Vs) :
    2 * (2 * th * Vs / Vo) * Vv / Vs = 4 * th * Vv / Vo := by
  field_simp
  ring

/-- For a mixed oxide of fixed total thickness th and nonzero mean molar volume x·Vo + (1 − x)·Vi, the derivative of the equivalent thickness d with respect to the V₂O₃ mole fraction x is 4·th·Vv·Vi/(x·Vo + (1 − x)·Vi)². -/
theorem mixed_oxide_equivalent_thickness_deriv_mole_fraction (th Vv Vo Vi x : ℝ) (hth : 0 < th) (hVv : 0 < Vv) (hVo : 0 < Vo) (hVi : 0 < Vi)
    (hx : 0 < x) (hne : x * Vo + (1 - x) * Vi ≠ 0) (hne1 : (x * Vo + (1 - x) * Vi) ^ 2 ≠ 0) :
    deriv (fun x ↦ 4 * x * th * Vv / (x * Vo + (1 - x) * Vi)) x = 4 * th * Vv * Vi / (x * Vo + (1 - x) * Vi) ^ 2 := by
  have hder : HasDerivAt (fun x ↦ 4 * x * th * Vv / (x * Vo + (1 - x) * Vi)) _ x :=
    ((((hasDerivAt_id' _).const_mul 4).mul_const th).mul_const Vv).fun_div (((hasDerivAt_id' _).mul_const Vo).fun_add (((hasDerivAt_id' _).const_sub 1).mul_const Vi)) hne
  rw [hder.deriv]
  ring

end EquivalentThicknessOfElementalAsOr
